import Mathlib

/-!
# First-order energy focusing in a single-stage reflectron

A non-relativistic ion, feeling only the mirror's force, crosses field-free paths of total length LL and is reflected by a uniform retarding field. It enters the mirror with speed v and decelerates at rate a; tau is the time since entry. Its kinetic energy is (1 + x) times that of a reference ion of equal mass and charge, with speed vr and penetration depth dd. Thus v = vr·√(1 + x), a = vr²/(2·dd), and the flight time is (LL/√(1 + x) + 4·dd·√(1 + x))/vr. Focusing means LL = 4·dd. Further, s = √(1 + x), and w = 4·dd/(LL + 4·dd) is the fraction of the reference flight time spent in the mirror. Apparent mass over true mass is the squared ratio of flight time to reference time. Resolving powers refer to just-touching peaks from the energy band −b ≤ x ≤ b.
-/

open Real

namespace FirstOrderEnergyFocusingInA

/-- At the turning time v/a, the ion's depth in the mirror is v²/(2a). -/
theorem penetration_depth_at_turning_time (v a : ℝ) (hv : 0 < v) (ha : 0 < a) :
    v * (v / a) - a * (v / a) ^ 2 / 2 = v ^ 2 / (2 * a) := by
  field_simp
  ring

/-- At time 2v/a after entry, the ion's depth in the mirror is zero: it is back at the entrance plane. -/
theorem ion_returns_to_mirror_entrance (v a : ℝ) (hv : 0 < v) (ha : 0 < a) :
    v * (2 * v / a) - a * (2 * v / a) ^ 2 / 2 = 0 := by
  field_simp
  ring

/-- At the exit time 2v/a, the ion's velocity, the derivative of its depth with respect to tau, is −v. -/
theorem exit_velocity_is_reversed_entry_velocity (v a : ℝ) (hv : 0 < v) (ha : 0 < a) :
    deriv (fun tau ↦ v * tau - a * tau ^ 2 / 2) (2 * v / a) = -v := by
  have hder : HasDerivAt (fun tau ↦ v * tau - a * tau ^ 2 / 2) _ (2 * v / a) :=
    ((hasDerivAt_id' _).const_mul v).fun_sub ((((hasDerivAt_id' _).fun_pow 2).const_mul a).div_const 2)
  rw [hder.deriv]
  grind

/-- For x > 0, the time 2v/a spent in the mirror, with v = vr·√(1 + x) and a = vr²/(2·dd), equals 4·dd·√(1 + x)/vr. -/
theorem mirror_time_in_terms_of_energy_deviation (vr dd x : ℝ) (hvr : 0 < vr) (hdd : 0 < dd) (hx : 0 < x) :
    2 * (vr * √(1 + x)) / (vr ^ 2 / (2 * dd)) = 4 * dd * √(1 + x) / vr := by
  field_simp
  ring

/-- For x > 0, the derivative of the flight time with respect to the relative energy deviation x is (−LL/(√(1 + x))³ + 4·dd/√(1 + x))/(2·vr). -/
theorem flight_time_energy_derivative (vr dd LL x : ℝ) (hvr : 0 < vr) (hdd : 0 < dd) (hLL : 0 < LL) (hx : 0 < x) :
    deriv (fun x ↦ (LL / √(1 + x) + 4 * dd * √(1 + x)) / vr) x = ((-LL) * (1 / (√(1 + x)) ^ 3) + 4 * dd * (1 / √(1 + x))) / (2 * vr) := by
  have hder : HasDerivAt (fun x ↦ (LL / √(1 + x) + 4 * dd * √(1 + x)) / vr) _ x :=
    (((hasDerivAt_const _ LL).fun_div (((hasDerivAt_id' _).const_add 1).sqrt (by positivity)) (by positivity)).fun_add ((((hasDerivAt_id' _).const_add 1).sqrt (by positivity)).const_mul (4 * dd))).div_const vr
  rw [hder.deriv]
  ring

/-- At the reference energy, x = 0, the derivative of the flight time with respect to x is (4·dd − LL)/(2·vr). -/
theorem flight_time_derivative_at_reference_energy (vr dd LL : ℝ) (hvr : 0 < vr) (hdd : 0 < dd) (hLL : 0 < LL) (hne : √(1 + 0) ≠ 0) :
    deriv (fun x ↦ (LL / √(1 + x) + 4 * dd * √(1 + x)) / vr) 0 = (4 * dd - LL) / (2 * vr) := by
  have hder : HasDerivAt (fun x ↦ (LL / √(1 + x) + 4 * dd * √(1 + x)) / vr) _ 0 :=
    (((hasDerivAt_const _ LL).fun_div (((hasDerivAt_id' _).const_add 1).sqrt (by positivity)) (by positivity)).fun_add ((((hasDerivAt_id' _).const_add 1).sqrt (by positivity)).const_mul (4 * dd))).div_const vr
  rw [hder.deriv]
  ring

/-- For x > 0, the ratio of flight time to reference time at the focusing condition, (1/√(1 + x) + √(1 + x))/2, equals (2 + x)/(2·√(1 + x)). -/
theorem focused_flight_time_ratio_closed_form (x : ℝ) (hx : 0 < x) :
    (1 / √(1 + x) + √(1 + x)) / 2 = (2 + x) / (2 * √(1 + x)) := by
  field_simp
  rw [Real.sq_sqrt (by positivity)]
  ring

/-- For s > 0, the relative delay at the focusing condition, (s + 1/s)/2 − 1, equals (s² − 1)²/8 times the factor 4/(s·(1 + s)²). Here s² − 1 is the relative energy deviation. -/
theorem focused_relative_delay_factorization (s : ℝ) (hs : 0 < s) :
    (s + 1 / s) / 2 - 1 = (s ^ 2 - 1) ^ 2 / 8 * 4 / (s * (1 + s) ^ 2) := by
  field_simp
  ring

/-- The ratio of flight time to reference time, written with the mirror fraction w as (1 − w)/√(1 + x) + w·√(1 + x), has derivative w − 1/2 with respect to x at x = 0. -/
theorem flight_time_ratio_slope_is_mirror_fraction_minus_half (w : ℝ) (hw : 0 < w) (hne : √(1 + 0) ≠ 0) :
    deriv (fun x ↦ (1 - w) / √(1 + x) + w * √(1 + x)) 0 = w - 1 / 2 := by
  have hder : HasDerivAt (fun x ↦ (1 - w) / √(1 + x) + w * √(1 + x)) _ 0 :=
    ((hasDerivAt_const _ (1 - w)).fun_div (((hasDerivAt_id' _).const_add 1).sqrt (by positivity)) (by positivity)).fun_add ((((hasDerivAt_id' _).const_add 1).sqrt (by positivity)).const_mul w)
  rw [hder.deriv]
  ring

/-- For x > 0, the squared ratio of flight time to reference time at the focusing condition, which is apparent mass over true mass, equals 1 + x²/(4·(1 + x)). -/
theorem focused_apparent_mass_ratio (x : ℝ) (hx : 0 < x) :
    ((1 / √(1 + x) + √(1 + x)) / 2) ^ 2 = 1 + x ^ 2 / (4 * (1 + x)) := by
  field_simp
  rw [Real.sq_sqrt (by positivity)]
  ring

/-- For x > 0, the quantity x²/(1 + x), four times the relative excess of apparent mass at the focusing condition, has derivative x·(2 + x)/(1 + x)² with respect to x. -/
theorem scaled_apparent_mass_excess_derivative (x : ℝ) (hx : 0 < x) :
    deriv (fun x ↦ x ^ 2 / (1 + x)) x = x * (2 + x) / (1 + x) ^ 2 := by
  have hder : HasDerivAt (fun x ↦ x ^ 2 / (1 + x)) _ x :=
    ((hasDerivAt_id' _).fun_pow 2).fun_div ((hasDerivAt_id' _).const_add 1) (by positivity)
  rw [hder.deriv]
  ring

/-- For a band half-width b > 0 with b ≠ 1, the focused reflectron's resolving power 4·(1 − b)/b² divided by the straight drift path's resolving power (1 − b)/(2b) equals 8/b. -/
theorem reflectron_to_linear_resolving_power_ratio (b : ℝ) (hb : 0 < b) (hne : (1 - b) / (2 * b) ≠ 0) :
    4 * (1 - b) / b ^ 2 / ((1 - b) / (2 * b)) = 8 / b := by
  grind

end FirstOrderEnergyFocusingInA
